import Mathlib

/-!
# Effective permittivity and field energy of a two-phase capacitor film

A capacitor film consists of a matrix and a filler, both linear and isotropic, with relative permittivities k1 and k2. On an area fraction a, a filler slab lies on a matrix slab and takes the fraction t of the thickness; the rest is matrix. Fields are vertical and uniform within each slab, and the columns are coupled only through the electrodes. E₀ is the voltage over the film thickness.

u is the fraction of the voltage across the filler, uo = t·k1/den its equilibrium value, and den = t·k1 + (1 − t)·k2. The scaled energy is the stored energy density over ½ε₀E₀², and eff is the effective relative permittivity. g2 and g1 are the fields in the filler and in the matrix slab beside it, over E₀. w1 and w2 are the volume-weighted sums of squared fields in matrix and filler, over E₀²; s1 and s2 are their energy shares.
-/

open Real

namespace EffectivePermittivityAndFieldEnergyOf

/-- The derivative of the scaled energy with respect to the filler's voltage fraction u is the deviation u − uo times 2·a·den/(t·(1 − t)). -/
theorem deriv_scaled_energy_wrt_filler_voltage_fraction (k1 k2 a t u den uo : ℝ) (hk1 : 0 < k1) (hk2 : 0 < k2) (ha : 0 < a) (ht : 0 < t)
    (hu : 0 < u) (hne : den ≠ 0) (hne1 : 1 - t ≠ 0) (hne2 : t * (1 - t) ≠ 0)
    (eden : den = t * k1 + (1 - t) * k2) (euo : uo = t * k1 / den) :
    deriv (fun u ↦ a * (k2 * u ^ 2 / t + k1 * (1 - u) ^ 2 / (1 - t)) + (1 - a) * k1) u = 2 * a * den * (u - uo) / (t * (1 - t)) := by
  subst euo eden
  have hder : HasDerivAt (fun u ↦ a * (k2 * u ^ 2 / t + k1 * (1 - u) ^ 2 / (1 - t)) + (1 - a) * k1) _ u :=
    ((((((hasDerivAt_id' _).fun_pow 2).const_mul k2).div_const t).fun_add (((((hasDerivAt_id' _).const_sub 1).fun_pow 2).const_mul k1).div_const (1 - t))).const_mul a).add_const ((1 - a) * k1)
  rw [hder.deriv]
  grind

/-- When the filler takes the voltage fraction uo, the scaled energy equals the effective permittivity a·k1·k2/den + (1 − a)·k1. -/
theorem scaled_energy_at_equilibrium_eq_effective_permittivity (k1 k2 a t den eff uo : ℝ) (hk1 : 0 < k1) (hk2 : 0 < k2) (ha : 0 < a) (ht : 0 < t)
    (hne : den ≠ 0) (hne1 : 1 - t ≠ 0) (eden : den = t * k1 + (1 - t) * k2)
    (eeff : eff = a * k1 * k2 / den + (1 - a) * k1) (euo : uo = t * k1 / den) :
    a * (k2 * uo ^ 2 / t + k1 * (1 - uo) ^ 2 / (1 - t)) + (1 - a) * k1 = eff := by
  subst euo eeff eden
  grind

/-- At fixed geometry and matrix permittivity, the derivative of the effective permittivity with respect to the filler permittivity equals the filler's volume fraction times its squared relative field. -/
theorem deriv_effective_permittivity_wrt_filler_permittivity (k1 k2 a t den g2 w2 : ℝ) (hk1 : 0 < k1) (hk2 : 0 < k2) (ha : 0 < a) (ht : 0 < t)
    (hne : den ≠ 0) (hne1 : t * k1 + (1 - t) * k2 ≠ 0) (eden : den = t * k1 + (1 - t) * k2)
    (eg2 : g2 = k1 / den) (ew2 : w2 = a * t * g2 ^ 2) :
    deriv (fun k2 ↦ a * k1 * k2 / (t * k1 + (1 - t) * k2) + (1 - a) * k1) k2 = w2 := by
  subst ew2 eg2 eden
  have hder : HasDerivAt (fun k2 ↦ a * k1 * k2 / (t * k1 + (1 - t) * k2) + (1 - a) * k1) _ k2 :=
    (((hasDerivAt_id' _).const_mul (a * k1)).fun_div (((hasDerivAt_id' _).const_mul (1 - t)).const_add (t * k1)) hne1).add_const ((1 - a) * k1)
  rw [hder.deriv]
  field_simp
  ring

/-- At fixed geometry and filler permittivity, the derivative of the effective permittivity with respect to the matrix permittivity equals the volume-weighted sum of the squared relative fields in the two matrix regions. -/
theorem deriv_effective_permittivity_wrt_matrix_permittivity (k1 k2 a t den g1 w1 : ℝ) (hk1 : 0 < k1) (hk2 : 0 < k2) (ha : 0 < a) (ht : 0 < t)
    (hne : den ≠ 0) (hne1 : t * k1 + (1 - t) * k2 ≠ 0) (eden : den = t * k1 + (1 - t) * k2)
    (eg1 : g1 = k2 / den) (ew1 : w1 = a * (1 - t) * g1 ^ 2 + (1 - a)) :
    deriv (fun k1 ↦ a * k1 * k2 / (t * k1 + (1 - t) * k2) + (1 - a) * k1) k1 = w1 := by
  subst ew1 eg1 eden
  have hder : HasDerivAt (fun k1 ↦ a * k1 * k2 / (t * k1 + (1 - t) * k2) + (1 - a) * k1) _ k1 :=
    ((((hasDerivAt_id' _).const_mul a).mul_const k2).fun_div (((hasDerivAt_id' _).const_mul t).add_const ((1 - t) * k2)) hne1).fun_add ((hasDerivAt_id' _).const_mul (1 - a))
  rw [hder.deriv]
  field_simp
  ring

/-- Each phase's permittivity times the derivative of the effective permittivity with respect to it, summed over both phases, gives the effective permittivity. -/
theorem euler_relation_for_effective_permittivity (k1 k2 a t den eff : ℝ) (hk1 : 0 < k1) (hk2 : 0 < k2) (ha : 0 < a) (ht : 0 < t)
    (hne : den ≠ 0) (hne1 : t * k1 + (1 - t) * k2 ≠ 0) (eden : den = t * k1 + (1 - t) * k2)
    (eeff : eff = a * k1 * k2 / den + (1 - a) * k1) :
    k1 * deriv (fun k1 ↦ a * k1 * k2 / (t * k1 + (1 - t) * k2) + (1 - a) * k1) k1 + k2 * deriv (fun k2 ↦ a * k1 * k2 / (t * k1 + (1 - t) * k2) + (1 - a) * k1) k2 = eff := by
  subst eeff eden
  have hder1 : HasDerivAt (fun k1 ↦ a * k1 * k2 / (t * k1 + (1 - t) * k2) + (1 - a) * k1) _ k1 :=
    ((((hasDerivAt_id' _).const_mul a).mul_const k2).fun_div (((hasDerivAt_id' _).const_mul t).add_const ((1 - t) * k2)) hne1).fun_add ((hasDerivAt_id' _).const_mul (1 - a))
  have hder2 : HasDerivAt (fun k2 ↦ a * k1 * k2 / (t * k1 + (1 - t) * k2) + (1 - a) * k1) _ k2 :=
    (((hasDerivAt_id' _).const_mul (a * k1)).fun_div (((hasDerivAt_id' _).const_mul (1 - t)).const_add (t * k1)) hne1).add_const ((1 - a) * k1)
  rw [hder1.deriv, hder2.deriv]
  grind

/-- The energy shares of the matrix and the filler add up to one. -/
theorem energy_shares_sum_to_one (k1 k2 a t den eff g1 w1 s1 g2 w2 s2 : ℝ) (hk1 : 0 < k1) (hk2 : 0 < k2) (ha : 0 < a)
    (ht : 0 < t) (hne : den ≠ 0) (hne1 : eff ≠ 0) (eden : den = t * k1 + (1 - t) * k2)
    (eeff : eff = a * k1 * k2 / den + (1 - a) * k1) (eg1 : g1 = k2 / den)
    (ew1 : w1 = a * (1 - t) * g1 ^ 2 + (1 - a)) (es1 : s1 = k1 * w1 / eff)
    (eg2 : g2 = k1 / den) (ew2 : w2 = a * t * g2 ^ 2) (es2 : s2 = k2 * w2 / eff) :
    s1 + s2 = 1 := by
  subst es2 ew2 eg2 es1 ew1 eg1 eeff eden
  grind

/-- The volume average of the relative field over the filler and both matrix regions is one, so the mean field in the film is E₀. -/
theorem film_average_of_field_eq_applied_field (k1 k2 a t den g1 g2 : ℝ) (hk1 : 0 < k1) (hk2 : 0 < k2) (ha : 0 < a) (ht : 0 < t)
    (hne : den ≠ 0) (eden : den = t * k1 + (1 - t) * k2) (eg1 : g1 = k2 / den)
    (eg2 : g2 = k1 / den) :
    a * t * g2 + a * (1 - t) * g1 + (1 - a) = 1 := by
  subst eg2 eg1 eden
  field_simp
  ring

/-- The volume average of the local permittivity times the relative field equals the effective permittivity. -/
theorem film_average_of_permittivity_times_field (k1 k2 a t den eff g1 g2 : ℝ) (hk1 : 0 < k1) (hk2 : 0 < k2) (ha : 0 < a) (ht : 0 < t)
    (hne : den ≠ 0) (eden : den = t * k1 + (1 - t) * k2)
    (eeff : eff = a * k1 * k2 / den + (1 - a) * k1) (eg1 : g1 = k2 / den)
    (eg2 : g2 = k1 / den) :
    k2 * a * t * g2 + k1 * (a * (1 - t) * g1 + (1 - a)) = eff := by
  subst eg2 eg1 eeff eden
  ring

/-- For unequal permittivities, the relative field in the filler equals the excess of the effective permittivity over the matrix permittivity, divided by the filler's volume fraction times k2 − k1. -/
theorem filler_field_from_effective_permittivity (k1 k2 a t den eff g2 : ℝ) (hk1 : 0 < k1) (hk2 : 0 < k2) (ha : 0 < a) (ht : 0 < t)
    (hne : den ≠ 0) (hne1 : a * t * (k2 - k1) ≠ 0) (eden : den = t * k1 + (1 - t) * k2)
    (eeff : eff = a * k1 * k2 / den + (1 - a) * k1) (eg2 : g2 = k1 / den) :
    (eff - k1) / (a * t * (k2 - k1)) = g2 := by
  subst eg2 eeff eden
  grind

end EffectivePermittivityAndFieldEnergyOf
